import Mathlib

/-!
# Solvent annealing of a diblock copolymer film: derivatives of the logarithm of the speed-up and of the free-volume term

A diblock copolymer film takes up solvent from vapour until its polymer volume fraction is y. The premises are that the film stays ordered, that the solvent dilutes both blocks equally, and that the relaxation time is τ₀ exp(k/f + m·x·y). Here f is the free-volume fraction of the film, x is the segregation strength χN of the dry copolymer, and τ₀, k and m are constants that do not depend on y.

The speed-up is the relaxation time of the dry film (y = 1) divided by that of the swollen film. Its logarithm is k/p + m·x − k/q − m·x·y, where p is the free-volume fraction of the dry film and q that of the swollen film. Where the term k/p stands alone, p is the free-volume fraction of the film in either state.
-/

open Real

namespace SolventAnnealingOfADiblockCopolymer

/-- The derivative of the logarithm of the speed-up with respect to the segregation strength x of the dry copolymer, at fixed free-volume fractions and polymer volume fraction, is m(1 − y). -/
theorem deriv_log_speedup_wrt_segregation_strength (k p q m x y : ℝ) (hk : 0 < k) (hp : 0 < p) (hq : 0 < q) (hm : 0 < m) (hx : 0 < x)
    (hy : 0 < y) :
    deriv (fun x ↦ k / p + m * x - k / q - m * x * y) x = m * (1 - y) := by
  have hder : HasDerivAt (fun x ↦ k / p + m * x - k / q - m * x * y) _ x :=
    ((((hasDerivAt_id' _).const_mul m).const_add (k / p)).sub_const (k / q)).fun_sub (((hasDerivAt_id' _).const_mul m).mul_const y)
  rw [hder.deriv]
  ring

/-- The derivative of the free-volume term k/p with respect to the free-volume fraction p is −k/p². -/
theorem deriv_free_volume_term_wrt_free_volume_fraction (k p : ℝ) (hk : 0 < k) (hp : 0 < p) :
    deriv (fun p ↦ k / p) p = (-k) / p ^ 2 := by
  have hder : HasDerivAt (fun p ↦ k / p) _ p :=
    (hasDerivAt_const _ k).fun_div (hasDerivAt_id' _) (by positivity)
  rw [hder.deriv]
  ring

end SolventAnnealingOfADiblockCopolymer
